import Mathlib

/-!
# Algebraic steps for spin ladders and ⟨Ŝ²⟩ from the spin-free two-particle density matrix

Electrons occupy orthonormal spatial orbitals, the same for both spins; spin is in units of ħ. For a normalised N-electron state, ⟨Ŝ²⟩ = −N(N − 4)/4 − X/2, where X = Σ_pq Γ_pqqp is the exchange trace of the spin-free two-particle density matrix Γ, normalised to Σ_pq Γ_ppqq = N(N − 1). Adding a doubly occupied orbital changes X by 2 − 2N. Within a multiplet of spin S, Ŝ₋|M⟩ = c_M|M − 1⟩ with c_M² = S(S + 1) − M(M − 1). These relations and a determinant's X are taken as given; the theorems check algebra in positive real variables.

Ss is S and Mm is the spin projection M. In a determinant, mc counts doubly occupied orbitals, uu unpaired α electrons and dn unpaired β electrons. nn is the electron number before a doubly occupied orbital is added.
-/

open Real

namespace AlgebraicStepsForSpinLaddersAnd

/-- For positive spin Ss and positive projection M = Mm, the squared ladder coefficients satisfy c_M² − c_(M+1)² = 2·Mm. -/
theorem squared_ladder_coefficients_differ_by_twice_projection (Ss Mm : ℝ) (hSs : 0 < Ss) (hMm : 0 < Mm) :
    Ss * (Ss + 1) - Mm * (Mm - 1) - (Ss * (Ss + 1) - (Mm + 1) * Mm) = 2 * Mm := by
  ring

/-- With a determinant's values N = 2·mc + uu + dn and X = 2·mc − 2·mc(mc − 1) − 2·mc(uu + dn) − uu(uu − 1) − dn(dn − 1), for positive mc, uu and dn, the expression −N(N − 4)/4 − X/2 for ⟨Ŝ²⟩ equals (uu − dn)²/4 + (uu + dn)/2. -/
theorem spin_squared_formula_for_determinant (mc uu dn : ℝ) (hmc : 0 < mc) (huu : 0 < uu) (hdn : 0 < dn) :
    (-(2 * mc + uu + dn)) * (2 * mc + uu + dn - 4) / 4 - (2 * mc - 2 * mc * (mc - 1) - 2 * mc * (uu + dn) - uu * (uu - 1) - dn * (dn - 1)) / 2 = (uu - dn) ^ 2 / 4 + (uu + dn) / 2 := by
  ring

/-- Raising the electron number N from nn to nn + 2 while changing X by 2 − 2·nn, as adding a doubly occupied orbital does, leaves the expression −N(N − 4)/4 − X/2 for ⟨Ŝ²⟩ unchanged. -/
theorem spin_squared_formula_unchanged_by_added_closed_shell (nn : ℝ) (hnn : 0 < nn) :
    (-(nn + 2)) * (nn - 2) / 4 - (2 - 2 * nn) / 2 = (-nn) * (nn - 4) / 4 := by
  ring

end AlgebraicStepsForSpinLaddersAnd
